# Reversing both linear terms preserves the characteristic polynomial of a two-spin hyperfine matrix

Take spins $s/2$ and $r/2$, with $s, r$ any natural numbers and Cartesian spin matrices $I_k$ and $J_l$. For every $3\times 3$ matrix $T$ and all vectors $a$, $c$, real or complex, the matrices

$$H_\pm=\sum_{k,l}T_{kl}\,I_k\otimes J_l\;\pm\sum_l a_l\,1\otimes J_l\;\pm\sum_k c_k\,I_k\otimes 1$$

have the same characteristic polynomial. With $a=g_JB$ and $c=g_IB$ for a magnetic field $B$ and real matrices $g_J$, $g_I$, the polynomial is even in $B$. In magnetic resonance this says that one electron spin and one nuclear spin, described only by a bilinear hyperfine coupling and Zeeman terms linear in $B$, have the same energy levels at $B$ and $-B$, however the tensors are oriented.

## Spins of fixed length in the ladder basis

Each spin has a fixed quantum number, $j=s/2$ for the first, and acts on $s+1$ states. The index $p=0,\dots,s$, of type `Fin (s + 1)`, labels the state with $m_p=s/2-p$, so $p=0$ is the top of the ladder and $\hbar=1$. With $\alpha(m)=\sqrt{j(j+1)-m(m+1)}$ the raising operator is $(I_+)_{pq}=\delta_{q,p+1}\,\alpha(m_q)$, and $I_-=I_+^T$. The components $k=0,1,2$ of `spin s` are $x,y,z$: $I_0=(I_++I_-)/2$, $I_1=-i(I_+-I_-)/2$, and $I_2$ is diagonal with entries $m_p$. The $J_l$ are `spin r l`. For $s=0$ all three are the $1\times1$ zero matrix. In the code a bare `I` is the imaginary unit, not a spin.

In Lean 4 with Mathlib:

```lean
import Mathlib

open Matrix Complex
open scoped Kronecker

namespace HyperfineFieldReversal

noncomputable section

/-- Magnetic quantum number `m = s/2 - p` of basis state `p` of a spin `s/2`. -/
def mz (s : ℕ) (p : Fin (s + 1)) : ℝ := (s : ℝ) / 2 - ((p : ℕ) : ℝ)

/-- Raising operator `I₊` of spin `j = s/2`: it sends state `q` to state `q - 1` with
amplitude `√(j(j+1) - m(m+1))`, where `m` belongs to `q`. -/
def raise (s : ℕ) : Matrix (Fin (s + 1)) (Fin (s + 1)) ℂ :=
  of fun p q => if (q : ℕ) = (p : ℕ) + 1 then
    ((√((s : ℝ) / 2 * ((s : ℝ) / 2 + 1) - mz s q * (mz s q + 1)) : ℝ) : ℂ) else 0

/-- The diagonal operator `I_z` of spin `s/2`. -/
def spinZ (s : ℕ) : Matrix (Fin (s + 1)) (Fin (s + 1)) ℂ := diagonal fun p => (mz s p : ℂ)

/-- Cartesian spin matrices `I_x = (I₊ + I₋)/2`, `I_y = -i (I₊ - I₋)/2`, `I_z`, with `I₋` the
transpose of the real matrix `I₊`. -/
def spin (s : ℕ) : Fin 3 → Matrix (Fin (s + 1)) (Fin (s + 1)) ℂ :=
  ![(1 / 2 : ℂ) • (raise s + (raise s)ᵀ), (-I / 2 : ℂ) • (raise s - (raise s)ᵀ), spinZ s]
```

Write $\bar p=s-p$, which is `p.rev`, so that $m_{\bar p}=-m_p$. The matrix $U_{pq}=(-1)^p\delta_{q,\bar p}$ exchanges $m$ and $-m$ with alternating sign. For $s=1$ it equals $i\sigma_y$, with $\sigma_y$ the Pauli matrix. The corresponding matrix for the second spin is $V$, `timeRev r`.

```lean
/-- Matrix part `U` of time reversal: it exchanges `m` and `-m` with alternating sign. -/
def timeRev (s : ℕ) : Matrix (Fin (s + 1)) (Fin (s + 1)) ℂ :=
  of fun p q => if q = p.rev then (-1) ^ (p : ℕ) else 0
```

## Only bilinear and linear terms, the latter odd in the field

The Hamiltonian is postulated as an effective spin Hamiltonian and is not derived from the electronic problem. Two-spin operators are Kronecker products `⊗ₖ` on pairs of indices. `coupling`, `dotJ` and `dotI` are the three sums in $H_\pm$, with complex coefficients. `hyperfine` takes real $T$, $g_J$, $g_I$, $B$ and sets $a_l=\sum_n (g_J)_{ln}B_n$ and $c_k=\sum_n (g_I)_{kn}B_n$. In the hyperfine reading $I$ is the nuclear spin and $J$ the electron spin. Magnetons and signs are absorbed in $g_J$ and $g_I$, and $T$ is independent of $B$. No symmetry is required of any of the three tensors. Quadrupole and zero-field-splitting terms, terms quadratic in $B$ and further spins are absent from the model.

```lean
/-- Operators on the product space of spins `s/2` and `r/2`. -/
abbrev TwoSpin (s r : ℕ) := Matrix (Fin (s + 1) × Fin (r + 1)) (Fin (s + 1) × Fin (r + 1)) ℂ

/-- Bilinear coupling `∑ T_kl I_k J_l`. -/
def coupling (s r : ℕ) (T : Matrix (Fin 3) (Fin 3) ℂ) : TwoSpin s r :=
  ∑ k, ∑ l, T k l • (spin s k ⊗ₖ spin r l)

/-- Linear term `a · J` of the second spin. -/
def dotJ (s r : ℕ) (a : Fin 3 → ℂ) : TwoSpin s r :=
  ∑ l, a l • ((1 : Matrix (Fin (s + 1)) (Fin (s + 1)) ℂ) ⊗ₖ spin r l)

/-- Linear term `c · I` of the first spin. -/
def dotI (s r : ℕ) (c : Fin 3 → ℂ) : TwoSpin s r :=
  ∑ k, c k • (spin s k ⊗ₖ (1 : Matrix (Fin (r + 1)) (Fin (r + 1)) ℂ))

/-- Hyperfine Hamiltonian in a field `B`: `∑ T_kl I_k J_l + (g_J B) · J + (g_I B) · I` with
real tensors `T`, `g_J`, `g_I`. -/
def hyperfine (s r : ℕ) (T gJ gI : Matrix (Fin 3) (Fin 3) ℝ) (B : Fin 3 → ℝ) : TwoSpin s r :=
  coupling s r (T.map fun x => (x : ℂ)) + dotJ s r (fun l => ((gJ *ᵥ B) l : ℂ))
    + dotI s r (fun k => ((gI *ᵥ B) k : ℂ))
```

The theorem `spin_half` confirms the conventions at $s=1$, where $I_k=\sigma_k/2$ for the three Pauli matrices $\sigma_k$, by comparing entries. The commutation relations for general $s$ are neither stated nor needed.

```lean
/-- For `s = 1` the spin matrices are one half of the Pauli matrices. -/
theorem spin_half : spin 1 0 = (1 / 2 : ℂ) • !![0, 1; 1, 0] ∧
    spin 1 1 = (1 / 2 : ℂ) • !![0, -I; I, 0] ∧ spin 1 2 = (1 / 2 : ℂ) • !![1, 0; 0, -1] := by
  have hp : raise 1 = !![0, 1; 0, 0] := by
    ext i j; fin_cases i <;> fin_cases j <;> norm_num [raise, mz]
  refine ⟨?_, ?_, ?_⟩
  · show (1 / 2 : ℂ) • (raise 1 + (raise 1)ᵀ) = _
    rw [hp]; ext i j; fin_cases i <;> fin_cases j <;> simp
  · show (-I / 2 : ℂ) • (raise 1 - (raise 1)ᵀ) = _
    rw [hp]; ext i j; fin_cases i <;> fin_cases j <;> simp <;> ring
  · show spinZ 1 = _
    ext i j; fin_cases i <;> fin_cases j <;> norm_num [spinZ, mz, diagonal]
```

## The ladder symmetry makes every component odd

The explicit form of the spin matrices enters through one relation, $UI_k^T=-I_kU$. Because $U$ has one entry per row and column,

$$(UA)_{pq}=(-1)^pA_{\bar pq},\qquad (AU)_{pq}=A_{p\bar q}\,(-1)^{\bar q}$$

for any matrix $A$. This is `timeRev_apply`, where `Finset.sum_eq_single` picks the surviving term of each matrix product. Taking $A=U^\dagger$ gives $(UU^\dagger)_{pq}=(-1)^{p+q}\delta_{\bar p,\bar q}=\delta_{pq}$, which is `timeRev_unitary`.

```lean
/-- Multiplying by `U` reverses the row or column index and attaches a sign. -/
theorem timeRev_apply (s : ℕ) (A : Matrix (Fin (s + 1)) (Fin (s + 1)) ℂ) (p q : Fin (s + 1)) :
    (timeRev s * A) p q = (-1) ^ (p : ℕ) * A p.rev q ∧
    (A * timeRev s) p q = A p q.rev * (-1) ^ (q.rev : ℕ) := by
  constructor
  · rw [mul_apply, Finset.sum_eq_single p.rev]
    · simp [timeRev]
    · intro k _ hk
      simp only [timeRev, of_apply, if_neg hk, zero_mul]
    · simp
  · rw [mul_apply, Finset.sum_eq_single q.rev]
    · simp only [timeRev, of_apply, Fin.rev_rev, if_true]
    · intro k _ hk
      have : q ≠ k.rev := fun h => hk (by rw [h, Fin.rev_rev])
      simp only [timeRev, of_apply, if_neg this, mul_zero]
    · simp

/-- The time-reversal matrix satisfies `U U† = 1`. -/
theorem timeRev_unitary (s : ℕ) : timeRev s * (timeRev s)ᴴ = 1 := by
  ext p q
  rw [(timeRev_apply s _ p q).1, conjTranspose_apply]
  by_cases h : p = q
  · subst h
    simp [timeRev, ← mul_pow]
  · simp [timeRev, h]
```

For the lowering operator,

$$(UI_-)_{pq}=(-1)^p\,\delta_{\bar p,q+1}\,\alpha(m_{\bar p}),\qquad (I_+U)_{pq}=(-1)^{\bar q}\,\delta_{\bar q,p+1}\,\alpha(m_{\bar q}).$$

Both deltas say $s=p+q+1$. Then $m_{\bar p}+m_{\bar q}=-1$, and $m(m+1)$ is invariant under $m\to-m-1$, so the amplitudes agree, while $(-1)^{\bar q}=(-1)^{p+1}$. Hence $UI_-=-I_+U$. For the raising operator,

$$(UI_+)_{pq}=(-1)^p\,\delta_{q,\bar p+1}\,\alpha(m_q),\qquad (I_-U)_{pq}=(-1)^{\bar q}\,\delta_{p,\bar q+1}\,\alpha(m_p).$$

Now both deltas say $p+q=s+1$, so $m_p+m_q=-1$ and $p=\bar q+1$, which gives $UI_+=-I_-U$. For $I_2$ the only nonzero entries have $q=\bar p$ and are $(-1)^pm_{\bar p}$ in $UI_2$ and $(-1)^pm_p$ in $I_2U$, opposite in sign. Finally

$$UI_0^T=\tfrac12U(I_-+I_+)=-I_0U,\qquad UI_1^T=-\tfrac i2U(I_--I_+)=\tfrac i2(I_+-I_-)U=-I_1U.$$

In `timeRev_spin` the three entrywise computations are `hp`, `hm` and `hz`. In `hp` and `hm`, `omega` shows that the two deltas coincide, `e` is the equality of $m(m+1)$, and `pow_succ` supplies the sign. In `hz` the cases are $q=\bar p$ and $q\neq\bar p$, and `e` is the sign change of $m$. The tactic `module` closes the two linear combinations.

```lean
/-- Every spin component is odd under time reversal: `U I_kᵀ = -I_k U`. -/
theorem timeRev_spin (s : ℕ) (k : Fin 3) :
    timeRev s * (spin s k)ᵀ = -(spin s k * timeRev s) := by
  have hv : ∀ p : Fin (s + 1), (p.rev : ℕ) + (p : ℕ) = s := fun p => by
    have := p.isLt; rw [Fin.val_rev]; omega
  -- the index reversal turns `I₋` into `I₊`; neighbouring signs differ
  have hp : timeRev s * (raise s)ᵀ = -(raise s * timeRev s) := by
    ext p q
    rw [Matrix.neg_apply, (timeRev_apply s _ p q).1, (timeRev_apply s _ p q).2, transpose_apply]
    simp only [raise, of_apply]
    have h1 := hv p
    have h2 := hv q
    by_cases h : (q.rev : ℕ) = (p : ℕ) + 1
    · have h' : (p.rev : ℕ) = (q : ℕ) + 1 := by omega
      have h3 : (s : ℝ) = ((p : ℕ) : ℝ) + 1 + ((q : ℕ) : ℝ) := by
        have : s = (p : ℕ) + 1 + (q : ℕ) := by omega
        exact_mod_cast this
      have e : mz s p.rev * (mz s p.rev + 1) = mz s q.rev * (mz s q.rev + 1) := by
        simp only [mz, h, h']; push_cast; rw [h3]; ring
      rw [if_pos h, if_pos h', e, h, pow_succ]; ring
    · have h' : ¬ (p.rev : ℕ) = (q : ℕ) + 1 := by omega
      rw [if_neg h, if_neg h']; simp
  have hm : timeRev s * raise s = -((raise s)ᵀ * timeRev s) := by
    ext p q
    rw [Matrix.neg_apply, (timeRev_apply s _ p q).1, (timeRev_apply s _ p q).2, transpose_apply]
    simp only [raise, of_apply]
    have h1 := hv p
    have h2 := hv q
    by_cases h : (p : ℕ) = (q.rev : ℕ) + 1
    · have h' : (q : ℕ) = (p.rev : ℕ) + 1 := by omega
      have h3 : (s : ℝ) + 1 = ((p : ℕ) : ℝ) + ((q : ℕ) : ℝ) := by
        have : s + 1 = (p : ℕ) + (q : ℕ) := by omega
        exact_mod_cast this
      have e : mz s q * (mz s q + 1) = mz s p * (mz s p + 1) := by
        simp only [mz]; rw [eq_sub_of_add_eq h3]; ring
      rw [if_pos h, if_pos h', e, h, pow_succ]; ring
    · have h' : ¬ (q : ℕ) = (p.rev : ℕ) + 1 := by omega
      rw [if_neg h, if_neg h']; simp
  -- the index reversal sends `m` to `-m`
  have hz : timeRev s * (spinZ s)ᵀ = -(spinZ s * timeRev s) := by
    ext p q
    rw [Matrix.neg_apply, (timeRev_apply s _ p q).1, (timeRev_apply s _ p q).2, transpose_apply,
      spinZ]
    by_cases h : q = p.rev
    · subst h
      have e : mz s p.rev = -mz s p := by
        have h3 : ((p.rev : ℕ) : ℝ) + ((p : ℕ) : ℝ) = s := by exact_mod_cast hv p
        simp only [mz]; linarith
      simp only [Fin.rev_rev, diagonal_apply_eq, e]; push_cast; ring
    · have h' : p ≠ q.rev := fun e => h (by rw [e, Fin.rev_rev])
      rw [diagonal_apply_ne _ h, diagonal_apply_ne _ h']; simp
  fin_cases k
  · show timeRev s * ((1 / 2 : ℂ) • (raise s + (raise s)ᵀ))ᵀ
      = -(((1 / 2 : ℂ) • (raise s + (raise s)ᵀ)) * timeRev s)
    simp only [transpose_smul, transpose_add, transpose_transpose, Matrix.mul_smul,
      Matrix.smul_mul, Matrix.mul_add, Matrix.add_mul, hp, hm]
    module
  · show timeRev s * ((-I / 2 : ℂ) • (raise s - (raise s)ᵀ))ᵀ
      = -(((-I / 2 : ℂ) • (raise s - (raise s)ᵀ)) * timeRev s)
    simp only [transpose_smul, transpose_sub, transpose_transpose, Matrix.mul_smul,
      Matrix.smul_mul, Matrix.mul_sub, Matrix.sub_mul, hp, hm]
    module
  · exact hz
```

For Hermitian $I_k$ the transpose is the complex conjugate, and the relation says that $U$ composed with conjugation, the time-reversal operation, sends $I_k$ to $-I_k$. An operator with no invertible partner $U$ of this kind can behave differently: $\mathrm{diag}(1,0)$ has eigenvalues $1,0$ and its negative has $-1,0$.

## Degree in the spin operators fixes the sign

Let $W=U\otimes V$. Since $(A\otimes A')^T=A^T\otimes A'^T$ and Kronecker products multiply factor by factor, $W(A\otimes A')^T=UA^T\otimes VA'^T$ for matrices $A$, $A'$ on the two spins. Therefore

$$W(I_k\otimes J_l)^T=(-I_kU)\otimes(-J_lV)=(I_k\otimes J_l)W,$$

$$W(1\otimes J_l)^T=-(1\otimes J_l)W,\qquad W(I_k\otimes1)^T=-(I_k\otimes1)W.$$

Transposition is linear, so the coefficients pass through unchanged and $WH_+^T=H_-W$. The restriction to bilinear and linear terms is used here and nowhere else in the passage from $H_+$ to $H_-$. It is sufficient but not necessary: a quadrupole or zero-field-splitting term $\sum_{k,l}D_{kl}I_kI_l$ with a symmetric, field-independent $D$ would also keep its sign, because $U(I_kI_l)^T=I_lI_kU$. That extension is not formalised here. In `timeRev_two_spin`, `key` is the product rule, `h1`, `h2`, `h3` are the three sign counts, and `abel` assembles them.

```lean
/-- For `W = U ⊗ V` one has `W H₊ᵀ = H₋ W`, where `H₊` and `H₋` share the bilinear coupling and
carry both linear terms with opposite signs. -/
theorem timeRev_two_spin (s r : ℕ) (T : Matrix (Fin 3) (Fin 3) ℂ) (a c : Fin 3 → ℂ) :
    (timeRev s ⊗ₖ timeRev r) * (coupling s r T + dotJ s r a + dotI s r c)ᵀ
      = (coupling s r T - dotJ s r a - dotI s r c) * (timeRev s ⊗ₖ timeRev r) := by
  have key : ∀ A B, (timeRev s ⊗ₖ timeRev r) * (A ⊗ₖ B : TwoSpin s r)ᵀ
      = (timeRev s * Aᵀ) ⊗ₖ (timeRev r * Bᵀ) := fun A B => by
    rw [mul_kronecker_mul]; rfl
  -- two signs for the bilinear term, one for each linear term
  have h1 : (timeRev s ⊗ₖ timeRev r) * (coupling s r T)ᵀ
      = coupling s r T * (timeRev s ⊗ₖ timeRev r) := by
    ext ⟨i, j⟩ ⟨k, l⟩
    simp only [coupling, transpose_sum, transpose_smul, Matrix.mul_sum, Matrix.sum_mul,
      Matrix.mul_smul, Matrix.smul_mul, key, timeRev_spin, ← mul_kronecker_mul]
    simp [Matrix.sum_apply, kroneckerMap_apply]
  have h2 : (timeRev s ⊗ₖ timeRev r) * (dotJ s r a)ᵀ
      = -(dotJ s r a * (timeRev s ⊗ₖ timeRev r)) := by
    ext ⟨i, j⟩ ⟨k, l⟩
    simp only [dotJ, transpose_sum, transpose_smul, Matrix.mul_sum, Matrix.sum_mul,
      Matrix.mul_smul, Matrix.smul_mul, key, timeRev_spin, ← mul_kronecker_mul]
    simp [Matrix.sum_apply, kroneckerMap_apply]
  have h3 : (timeRev s ⊗ₖ timeRev r) * (dotI s r c)ᵀ
      = -(dotI s r c * (timeRev s ⊗ₖ timeRev r)) := by
    ext ⟨i, j⟩ ⟨k, l⟩
    simp only [dotI, transpose_sum, transpose_smul, Matrix.mul_sum, Matrix.sum_mul,
      Matrix.mul_smul, Matrix.smul_mul, key, timeRev_spin, ← mul_kronecker_mul]
    simp [Matrix.sum_apply, kroneckerMap_apply]
  rw [transpose_add, transpose_add, Matrix.mul_add, Matrix.mul_add, Matrix.sub_mul,
    Matrix.sub_mul, h1, h2, h3]
  abel
```

## Invertibility of the intertwining matrix

Suppose $WA^T=A'W$ for square complex matrices of one finite size, with $\det W\neq0$. For a complex number $t$, the scalar matrix commutes with $W$, so $W(t-A)^T=(t-A')W$. Taking determinants and using $\det M^T=\det M$ for any square $M$,

$$\det W\,\det(t-A)=\det(t-A')\,\det W,$$

and $\det W$ cancels. Two complex polynomials that agree at every $t$ are equal. The lemma `charpoly_eq_of_transpose`, whose `B` is the matrix $A'$ and not the field, follows this line: `Polynomial.funext` reduces to values, `eval_charpoly` turns them into determinants, and `hW` is consumed by `mul_left_cancel₀`. Without `hW` the choice $W=0$ would relate any two matrices.

```lean
/-- If `W Aᵀ = B W` with `det W ≠ 0`, then `A` and `B` have the same characteristic
polynomial. -/
theorem charpoly_eq_of_transpose {n : Type*} [Fintype n] [DecidableEq n] (W A B : Matrix n n ℂ)
    (hW : W.det ≠ 0) (h : W * Aᵀ = B * W) : A.charpoly = B.charpoly := by
  apply Polynomial.funext
  intro t
  rw [eval_charpoly, eval_charpoly]
  have key : W * (scalar n t - A)ᵀ = (scalar n t - B) * W := by
    rw [transpose_sub, Matrix.mul_sub, Matrix.sub_mul, h]
    congr 1
    ext i j
    rw [scalar_apply, diagonal_transpose, mul_diagonal, diagonal_mul, mul_comm]
  have := congrArg det key
  rw [det_mul, det_mul, det_transpose] at this
  exact mul_left_cancel₀ hW (this.trans (mul_comm _ _))
```

In `field_reversal` invertibility is derived and not assumed: $W(U^\dagger\otimes V^\dagger)=UU^\dagger\otimes VV^\dagger=1$, so $\det W=0$ would give $0=1$. The theorem has no hypothesis beyond the types of `s`, `r`, `T`, `a`, `c`, and states that $H_+$ and $H_-$ have equal `charpoly`.

```lean
/-- For spins `s/2`, `r/2` and arbitrary complex `T`, `a`, `c`, reversing both linear terms
leaves the characteristic polynomial unchanged. -/
theorem field_reversal (s r : ℕ) (T : Matrix (Fin 3) (Fin 3) ℂ) (a c : Fin 3 → ℂ) :
    (coupling s r T + dotJ s r a + dotI s r c).charpoly
      = (coupling s r T - dotJ s r a - dotI s r c).charpoly := by
  refine charpoly_eq_of_transpose _ _ _ ?_ (timeRev_two_spin s r T a c)
  have h : (timeRev s ⊗ₖ timeRev r) * ((timeRev s)ᴴ ⊗ₖ (timeRev r)ᴴ) = 1 := by
    rw [← mul_kronecker_mul, timeRev_unitary, timeRev_unitary, one_kronecker_one]
  intro h0
  have := congrArg det h
  rw [det_mul, h0, zero_mul, det_one] at this
  exact zero_ne_one this
```

## Real coefficients matter for the interpretation only

Real $T$, $a$, $c$ make $H_\pm$ Hermitian, so that the roots of the polynomial are energies, repeated according to degeneracy. The theorems state the equality of polynomials; Hermiticity and this reading of the roots are standard facts added here without a formal proof. An argument through complex conjugation would use reality to keep the coefficients fixed, whereas transposition needs nothing. With complex coefficients the equality persists, and the common roots may be complex.

The theorem `hyperfine_even` states that the polynomials at `B` and `-B` agree for all real `T`, `gJ`, `gI`. Linearity in the field is used here: $g_J(-B)=-g_JB$ and $g_I(-B)=-g_IB$, which are `hJ` and `hI` through `mulVec_neg`, and `field_reversal` finishes. A field-independent linear term can spoil the evenness. For $s=0$, $r=1$, a fixed real number $b$ and a real Zeeman coefficient $\beta$ that changes sign with the field, the matrix $(b+\beta)J_2$ has eigenvalues $\pm(b+\beta)/2$, which change under $\beta\to-\beta$ unless $b\beta=0$. At $B=0$ the theorem compares a matrix with itself, so it gives no Kramers degeneracy, and it says nothing about eigenvectors or transition intensities.

```lean
/-- The characteristic polynomial of the hyperfine Hamiltonian is even in the field `B`. -/
theorem hyperfine_even (s r : ℕ) (T gJ gI : Matrix (Fin 3) (Fin 3) ℝ) (B : Fin 3 → ℝ) :
    (hyperfine s r T gJ gI B).charpoly = (hyperfine s r T gJ gI (-B)).charpoly := by
  have hJ : dotJ s r (fun l => ((gJ *ᵥ (-B)) l : ℂ)) = -dotJ s r (fun l => ((gJ *ᵥ B) l : ℂ)) := by
    simp [dotJ, mulVec_neg]
  have hI : dotI s r (fun l => ((gI *ᵥ (-B)) l : ℂ)) = -dotI s r (fun l => ((gI *ᵥ B) l : ℂ)) := by
    simp [dotI, mulVec_neg]
  unfold hyperfine
  rw [hJ, hI, field_reversal]
  simp only [sub_eq_add_neg]
```

## Reversing one linear term alone can change the polynomial

Joint time reversal flips both spins, and the relation $WH_+^T=H_-W$ carries both minus signs at once. The theorem `single_reversal_fails` exhibits a case in which reversing $a$ alone changes the polynomial: $s=r=1$, $T_{22}=1$ with all other entries zero, and $a=c=(0,0,1)$. Both matrices are diagonal. With $m,m'=\pm\tfrac12$ the quantum numbers of the first and second spin, taken in the order $(+,+),(+,-),(-,+),(-,-)$,

$$mm'+m'+m=\tfrac54,\,-\tfrac14,\,-\tfrac14,\,-\tfrac34,\qquad mm'-m'+m=\tfrac14,\,\tfrac34,\,-\tfrac54,\,\tfrac14.$$

At $t=\tfrac14$ the first polynomial equals $(-1)\cdot\tfrac12\cdot\tfrac12\cdot1=-\tfrac14$ and the second vanishes. The proof rewrites the three terms as Kronecker products of diagonal matrices (`hc`, `hJ`, `hI`, `hz`), evaluates the assumed equality at `1 / 4`, turns each determinant into a product with `det_diagonal`, and lets `norm_num` find the contradiction. It is one counterexample and leaves open for which $T$, $a$, $c$ a single reversal happens to be harmless.

```lean
/-- For two spins 1/2, `I_z J_z + J_z + I_z` and `I_z J_z - J_z + I_z` have different
characteristic polynomials. -/
theorem single_reversal_fails :
    (coupling 1 1 !![0, 0, 0; 0, 0, 0; 0, 0, 1] + dotJ 1 1 ![0, 0, 1]
      + dotI 1 1 ![0, 0, 1]).charpoly
    ≠ (coupling 1 1 !![0, 0, 0; 0, 0, 0; 0, 0, 1] - dotJ 1 1 ![0, 0, 1]
      + dotI 1 1 ![0, 0, 1]).charpoly := by
  intro h
  have hc : coupling 1 1 !![0, 0, 0; 0, 0, 0; 0, 0, 1] = spin 1 2 ⊗ₖ spin 1 2 := by
    simp [coupling, Fin.sum_univ_three]
  have hJ : dotJ 1 1 ![0, 0, 1] = (diagonal fun _ => (1 : ℂ)) ⊗ₖ spin 1 2 := by
    simp [dotJ, Fin.sum_univ_three]
  have hI : dotI 1 1 ![0, 0, 1] = spin 1 2 ⊗ₖ (diagonal fun _ => (1 : ℂ)) := by
    simp [dotI, Fin.sum_univ_three]
  have hz : spin 1 2 = diagonal fun p => (mz 1 p : ℂ) := rfl
  -- both matrices are diagonal; only the second polynomial vanishes at 1/4
  have := congrArg (Polynomial.eval (1 / 4 : ℂ)) h
  simp only [eval_charpoly, hc, hJ, hI, hz, diagonal_kronecker_diagonal, scalar_apply,
    diagonal_add, diagonal_sub, det_diagonal, Fintype.prod_prod_type] at this
  norm_num [Fin.prod_univ_succ, mz] at this

end

end HyperfineFieldReversal
```

```lean
#print axioms HyperfineFieldReversal.spin_half
#print axioms HyperfineFieldReversal.field_reversal
#print axioms HyperfineFieldReversal.hyperfine_even
#print axioms HyperfineFieldReversal.single_reversal_fails
```

```
'HyperfineFieldReversal.spin_half' depends on axioms: [propext, Classical.choice, Quot.sound]
'HyperfineFieldReversal.field_reversal' depends on axioms: [propext, Classical.choice, Quot.sound]
'HyperfineFieldReversal.hyperfine_even' depends on axioms: [propext, Classical.choice, Quot.sound]
'HyperfineFieldReversal.single_reversal_fails' depends on axioms: [propext, Classical.choice, Quot.sound]
```
